import Mathlib

/-!
# Overlapping impacts on a reacting surface complex

Ideal-gas molecules (pressure p, mass m) strike a surface cell of area A as a Poisson process with rate r = pA/√(2πm·k_B·Ts), where Ts is the temperature of gas and surface. A surface complex reacts in one first-order step with rate constant kk = ν·exp(−Es/Ts). Es is the barrier divided by Boltzmann's constant k_B; ν and Es are constant. An overlap is an impact before the complex has disappeared. Its probability is P = xx/(1+xx), with odds xx = r/kk. A change of conditions multiplies the odds by gg, giving P′ = gg·xx/(1+gg·xx).

With an additional, independent first-order desorption channel of rate constant kq, the overlap probability is r/(r+kk+kq), and ep is the tolerance on it. If each impact forms a complex with probability s, undisturbed reactions occur at the mean rate s·r·kk/(r+kk+kq).
-/

open Real

namespace OverlappingImpactsOnAReactingSurface

/-- Multiplying the odds of an overlap by gg changes the overlap probability by the factor P′/P = gg/(1 + (gg − 1)P). -/
theorem overlap_probability_ratio_of_scaled_odds (xx gg : ℝ) (hxx : 0 < xx) (hgg : 0 < gg) (hne : 1 + (gg - 1) * xx / (1 + xx) ≠ 0) :
    gg * xx / (1 + gg * xx) / (xx / (1 + xx)) = gg / (1 + (gg - 1) * xx / (1 + xx)) := by
  grind

/-- The inverse ratio P/P′ is the mean of 1/gg and 1 with weights 1 − P and P. -/
theorem inverse_overlap_ratio_is_weighted_mean (xx gg : ℝ) (hxx : 0 < xx) (hgg : 0 < gg) :
    xx / (1 + xx) / (gg * xx / (1 + gg * xx)) = (1 - xx / (1 + xx)) / gg + xx / (1 + xx) := by
  field_simp
  ring

/-- The factor exp(Es/Ts)/√Ts, to which the odds are proportional at fixed pressure, has the logarithmic slope −(1/2 + Es/Ts) with respect to temperature. -/
theorem log_odds_temperature_slope_at_fixed_pressure (Es Ts : ℝ) (hEs : 0 < Es) (hTs : 0 < Ts) :
    Ts * deriv (fun Ts ↦ log (exp (Es / Ts) / √Ts)) Ts = -(1 / 2 + Es / Ts) := by
  have hder : HasDerivAt (fun Ts ↦ log (exp (Es / Ts) / √Ts)) _ Ts :=
    (((hasDerivAt_const _ Es).fun_div (hasDerivAt_id' _) (by positivity)).exp.fun_div ((hasDerivAt_id' _).sqrt (by positivity)) (by positivity)).log (by positivity)
  rw [hder.deriv]
  field_simp
  rw [Real.sq_sqrt (by positivity)]
  ring

/-- The factor exp(Es/Ts)·√Ts, to which the odds are proportional at fixed number density, has the logarithmic slope 1/2 − Es/Ts with respect to temperature. -/
theorem log_odds_temperature_slope_at_fixed_density (Es Ts : ℝ) (hEs : 0 < Es) (hTs : 0 < Ts) :
    Ts * deriv (fun Ts ↦ log (exp (Es / Ts) * √Ts)) Ts = 1 / 2 - Es / Ts := by
  have hder : HasDerivAt (fun Ts ↦ log (exp (Es / Ts) * √Ts)) _ Ts :=
    (((hasDerivAt_const _ Es).fun_div (hasDerivAt_id' _) (by positivity)).exp.fun_mul ((hasDerivAt_id' _).sqrt (by positivity))).log (by positivity)
  rw [hder.deriv]
  field_simp
  rw [Real.sq_sqrt (by positivity)]
  ring

/-- At the impact rate r = ep·(kk + kq)/(1 − ep), which corresponds to the overlap tolerance, the rate of undisturbed reactions divided by s, r·kk/(r + kk + kq), equals ep·kk. This value does not depend on the desorption rate constant kq. -/
theorem undisturbed_rate_at_tolerance_independent_of_desorption (kk kq ep : ℝ) (hkk : 0 < kk) (hkq : 0 < kq) (hep : 0 < ep)
    (hne : ep * (kk + kq) / (1 - ep) + kk + kq ≠ 0) (hne1 : 1 - ep ≠ 0) :
    ep * (kk + kq) / (1 - ep) * kk / (ep * (kk + kq) / (1 - ep) + kk + kq) = ep * kk := by
  grind

end OverlappingImpactsOnAReactingSurface
